import Mathlib

/-!
# Competitive adsorption of two species: relaxation polynomial and uptake ratio

Two species compete for equivalent surface sites, each molecule taking one site. The coverage θᵢ obeys dθᵢ/dt = aᵢ·φ(θ₁ + θ₂) − dᵢ·θᵢ with constant rates. Here a1 and a2 are the adsorption rate constants, d1 and d2 the desorption rates per occupied site, and φ is the vacancy function.

X1 and X2 are the net uptake rates dθ₁/dt and dθ₂/dt divided by a1 and a2; X1dot and X2dot are their time derivatives. The symbol kap is −φ′, the negative derivative of φ with respect to total coverage, and y is the ratio X1/X2.

For the linear law φ = 1 − θ₁ − θ₂, kap = 1 and the relaxation rates of the film are the roots of f(λ) = (λ − d1)(λ − d2) − a1(λ − d2) − a2(λ − d1).
-/

open Real

namespace CompetitiveAdsorptionOfTwoSpeciesRelaxation

/-- At λ = d2, the desorption rate of species 2, the relaxation polynomial f(λ) equals a2(d1 − d2). -/
theorem relaxation_polynomial_at_desorption_rate_two (a1 a2 d1 d2 : ℝ) (ha1 : 0 < a1) (ha2 : 0 < a2) (hd1 : 0 < d1) (hd2 : 0 < d2) :
    (d2 - d1) * (d2 - d2) - a1 * (d2 - d2) - a2 * (d2 - d1) = a2 * (d1 - d2) := by
  ring

/-- At λ = a1·y + a2 + d2, the relaxation polynomial f(λ) equals a1 times (y − 1)(a1·y + a2) − (d1 − d2)y, the expression for the time derivative of the uptake ratio y under the linear vacancy law. -/
theorem relaxation_polynomial_eq_a1_mul_ratio_rate (a1 a2 d1 d2 y : ℝ) (ha1 : 0 < a1) (ha2 : 0 < a2) (hd1 : 0 < d1) (hd2 : 0 < d2)
    (hy : 0 < y) :
    (a1 * y + a2 + d2 - d1) * (a1 * y + a2 + d2 - d2) - a1 * (a1 * y + a2 + d2 - d2) - a2 * (a1 * y + a2 + d2 - d1) = a1 * ((y - 1) * (a1 * y + a2) - (d1 - d2) * y) := by
  ring

/-- If the scaled uptake rates X1 and X2 obey their linear rate equations with the common factor kap, the quotient-rule expression for the time derivative of y = X1/X2 equals kap(y − 1)(a1·y + a2) − (d1 − d2)y. -/
theorem scaled_uptake_ratio_quotient_rule (a1 a2 d1 d2 X1 X2 kap X1dot X2dot : ℝ) (ha1 : 0 < a1) (ha2 : 0 < a2) (hd1 : 0 < d1)
    (hd2 : 0 < d2) (hX1 : 0 < X1) (hX2 : 0 < X2) (hkap : 0 < kap)
    (eX1dot : X1dot = (-kap) * (a1 * X1 + a2 * X2) - d1 * X1)
    (eX2dot : X2dot = (-kap) * (a1 * X1 + a2 * X2) - d2 * X2) :
    (X1dot * X2 - X1 * X2dot) / X2 ^ 2 = kap * (X1 / X2 - 1) * (a1 * X1 / X2 + a2) - (d1 - d2) * X1 / X2 := by
  subst eX2dot eX1dot
  field_simp
  ring

end CompetitiveAdsorptionOfTwoSpeciesRelaxation
